# Two spins one half coupled as point dipoles have the axial zero-field splitting D = −3k/(2R³)

To turn the axial zero-field splitting D of a triplet biradical into a distance R between its two unpaired electrons, treated as point dipoles whose coupling is the only source of D, one solves

D = −3k/(2R³)

for R. Here k is the strength of the magnetic dipole coupling; for two electrons with the same isotropic g factor it is μ₀g²μ_B²/(4π), with the spins in units of ħ. The factor −3/2 comes from rewriting the interaction between two spins one half, s1 and s2, in terms of their total spin S = s1 + s2. For a real unit vector n along the line joining them, the identity is

s1·s2 − 3(s1·n)(s2·n) = −(3/2)((S·n)² − S·S/3).

The operator (S·n)² − S·S/3 on the right is the one that D multiplies in the zero-field splitting Hamiltonian. The left side, called T below, has the eigenvalues 0, 1 and −1/2 for every direction n.

```lean
import Mathlib

open Matrix
open scoped Kronecker

namespace DipolarZeroFieldSplitting

noncomputable section
```

## Two spins on a four-dimensional space

Each spin has two basis states, so the pair has four, labelled by pairs of indices. Operators are complex 4×4 matrices.

```lean
/-- Operators on the state space of two spins one half. -/
abbrev TwoSpin := Matrix (Fin 2 × Fin 2) (Fin 2 × Fin 2) ℂ
```

The components of one spin are half the Pauli matrices. The indices 0, 1, 2 stand for x, y, z.

```lean
/-- The three spin matrices of a single spin one half, in units of ħ. -/
def spinHalf : Fin 3 → Matrix (Fin 2) (Fin 2) ℂ :=
  ![!![0, 1/2; 1/2, 0], !![0, -Complex.I/2; Complex.I/2, 0], !![1/2, 0; 0, -1/2]]
```

The first spin acts on the left factor of the product space, the second on the right, and the total spin is their sum:

s1_a = s_a ⊗ 1,  s2_a = 1 ⊗ s_a,  S_a = s1_a + s2_a.

```lean
/-- The spin vector of the first particle. -/
def spin1 (a : Fin 3) : TwoSpin := spinHalf a ⊗ₖ (1 : Matrix (Fin 2) (Fin 2) ℂ)

/-- The spin vector of the second particle. -/
def spin2 (a : Fin 3) : TwoSpin := (1 : Matrix (Fin 2) (Fin 2) ℂ) ⊗ₖ spinHalf a

/-- The total spin vector. -/
def total (a : Fin 3) : TwoSpin := spin1 a + spin2 a
```

A component along a real vector, and the scalar product of two vector operators, are sums over the three axes:

A·n = Σ_a n_a A_a,  A·B = Σ_a A_a B_a.

```lean
/-- The contraction of a vector operator with a real vector. -/
def along {ι : Type} (A : Fin 3 → Matrix ι ι ℂ) (n : Fin 3 → ℝ) : Matrix ι ι ℂ :=
  ∑ a, (n a : ℂ) • A a

/-- The scalar product of two vector operators. -/
def dot (A B : Fin 3 → TwoSpin) : TwoSpin := ∑ a, A a * B a
```

The two sides of the identity are then built from

T = s1·s2 − 3(s1·n)(s2·n)

and the operator that D multiplies in the zero-field splitting Hamiltonian, (S·n)² − S·S/3.

```lean
/-- The dipolar operator `s1·s2 - 3 (s1·n)(s2·n)`. -/
def dipolar (n : Fin 3 → ℝ) : TwoSpin :=
  dot spin1 spin2 - (3 : ℂ) • (along spin1 n * along spin2 n)

/-- The axial zero-field splitting operator `(S·n)² - S·S/3`. -/
def axial (n : Fin 3 → ℝ) : TwoSpin :=
  along total n * along total n - (1/3 : ℂ) • dot total total
```

The derivation of the eigenvalues also uses the operator X that exchanges the states of the two spins, X(u ⊗ v) = v ⊗ u.

```lean
/-- The operator that exchanges the states of the two spins. -/
def exchange : TwoSpin :=
  Matrix.of fun i j => if i.1 = j.2 ∧ i.2 = j.1 then 1 else 0
```

For a separation vector r of length |r|, the point-dipole Hamiltonian is

H = k s1·s2/|r|³ − 3k (s1·r)(s2·r)/|r|⁵.

```lean
/-- The point-dipole Hamiltonian with coupling constant `k` and separation vector `r`,
for `r ≠ 0`. -/
def pointDipole (k : ℝ) (r : Fin 3 → ℝ) : TwoSpin :=
  ((k : ℂ) / (Real.sqrt (∑ a, r a ^ 2) : ℂ) ^ 3) • dot spin1 spin2
    - (3 * (k : ℂ) / (Real.sqrt (∑ a, r a ^ 2) : ℂ) ^ 5) • (along spin1 r * along spin2 r)
```

This Hamiltonian contains only the dipolar term. Isotropic exchange coupling, spin–orbit contributions, anisotropic g tensors and spin density spread over a molecule are left out.

## A spin component squares to 1/4

Since contraction with n is linear, it can be done inside one factor:

s1·n = (s·n) ⊗ 1,  s2·n = 1 ⊗ (s·n).

```lean
/-- A spin component of either particle acts on its own factor of the product space. -/
theorem along_sites (n : Fin 3 → ℝ) :
    along spin1 n = along spinHalf n ⊗ₖ (1 : Matrix (Fin 2) (Fin 2) ℂ) ∧
    along spin2 n = (1 : Matrix (Fin 2) (Fin 2) ℂ) ⊗ₖ along spinHalf n := by
  constructor
  · simp only [along, spin1, Fin.sum_univ_three, Matrix.add_kronecker, Matrix.smul_kronecker]
  · simp only [along, spin2, Fin.sum_univ_three, Matrix.kronecker_add, Matrix.kronecker_smul]
```

Written out, s·n has diagonal entries p and −p and off-diagonal entries q and r, where r is now a matrix entry:

p = n₂/2,  q = (n₀ − i n₁)/2,  r = (n₀ + i n₁)/2.

Therefore p² + qr = (n₀² + n₁² + n₂²)/4 = 1/4.

```lean
/-- The component of a spin one half along a unit vector is a traceless matrix
with determinant `-1/4`, written out by its entries. -/
theorem spin_along_form (n : Fin 3 → ℝ) (hn : ∑ a, n a ^ 2 = 1) :
    ∃ p q r : ℂ, along spinHalf n = !![p, q; r, -p] ∧ p * p + q * r = 1/4 := by
  refine ⟨n 2 / 2, (n 0 - Complex.I * n 1) / 2, (n 0 + Complex.I * n 1) / 2, ?_, ?_⟩
  · ext i j
    fin_cases i <;> fin_cases j <;> simp [along, spinHalf, Fin.sum_univ_three] <;> ring
  · rw [Fin.sum_univ_three] at hn
    have h : (n 0 : ℂ) ^ 2 + (n 1 : ℂ) ^ 2 + (n 2 : ℂ) ^ 2 = 1 := by exact_mod_cast hn
    linear_combination (1/4) * h - ((n 1 : ℂ) ^ 2 / 4) * Complex.I_sq
```

The hypothesis `hn` says that n is a unit vector. The last line of the proof combines it with i² = −1.

Squaring the matrix gives p² + qr on the diagonal, while the off-diagonal terms pq − qp and rp − pr vanish. Hence

(s·n)² = 1/4.

```lean
/-- The component of a spin one half along a unit vector squares to `1/4`. -/
theorem spin_along_sq (n : Fin 3 → ℝ) (hn : ∑ a, n a ^ 2 = 1) :
    along spinHalf n * along spinHalf n = (1/4 : ℂ) • 1 := by
  obtain ⟨p, q, r, h, hpqr⟩ := spin_along_form n hn
  rw [h, ← hpqr]
  ext i j
  fin_cases i <;> fin_cases j <;> simp [Matrix.mul_apply, Fin.sum_univ_two] <;> ring
```

The two spins commute, so the square of the total component is

(S·n)² = (s1·n)² + (s2·n)² + 2(s1·n)(s2·n) = 1/2 + 2(s1·n)(s2·n).

```lean
/-- For a unit vector `n`, `(S·n)² = 1/2 + 2 (s1·n)(s2·n)`. -/
theorem total_along_sq (n : Fin 3 → ℝ) (hn : ∑ a, n a ^ 2 = 1) :
    along total n * along total n
      = (1/2 : ℂ) • 1 + (2 : ℂ) • (along spin1 n * along spin2 n) := by
  have ht : along total n = along spin1 n + along spin2 n := by
    simp only [along, total, smul_add, Finset.sum_add_distrib]
  rw [ht, (along_sites n).1, (along_sites n).2]
  simp only [mul_add, add_mul, ← Matrix.mul_kronecker_mul, one_mul, mul_one,
    spin_along_sq n hn, Matrix.smul_kronecker, Matrix.kronecker_smul, Matrix.one_kronecker_one]
  module
```

The proof expands the square, multiplies factor by factor in the tensor product and inserts `spin_along_sq`. The tactic `module` then collects the coefficients.

## Exchanging the two spins

On parallel basis states s1·s2 gives 1/4. On antiparallel ones it gives −1/4 on the diagonal and 1/2 for the simultaneous flip of both spins. These are the entries of

s1·s2 = X/2 − 1/4.

```lean
/-- The scalar product of the two spins is half the exchange operator minus `1/4`. -/
theorem dot_eq_exchange : dot spin1 spin2 = (1/2 : ℂ) • exchange - (1/4 : ℂ) • 1 := by
  have hI := Complex.I_mul_I
  simp only [dot, spin1, spin2, ← Matrix.mul_kronecker_mul, one_mul, mul_one,
    Fin.sum_univ_three]
  ext ⟨i, j⟩ ⟨k, l⟩
  fin_cases i <;> fin_cases j <;> fin_cases k <;> fin_cases l <;>
    simp [spinHalf, exchange] <;> grind
```

Lean compares the sixteen matrix entries one by one.

Now let K = (s1·n)(s2·n) = (s·n) ⊗ (s·n). Exchanging twice does nothing, so X² = 1, and K² = (1/4)(1/4) = 1/16. Because both factors of K are equal, K commutes with X. On the antisymmetric state, K multiplies by the determinant of s·n, which is −p² − qr = −1/4. The operator X − 1 maps every state to a multiple of that antisymmetric state, so K(X − 1) = −(X − 1)/4, or

XK = KX = K + (1 − X)/4.

```lean
/-- The products of the exchange operator and `(s1·n)(s2·n)`, for a unit vector `n`. -/
theorem exchange_algebra (n : Fin 3 → ℝ) (hn : ∑ a, n a ^ 2 = 1) :
    let K := along spin1 n * along spin2 n
    exchange * exchange = 1 ∧ exchange * K = K + (1/4 : ℂ) • (1 - exchange) ∧
      K * exchange = K + (1/4 : ℂ) • (1 - exchange) ∧ K * K = (1/16 : ℂ) • 1 := by
  have hK : along spin1 n * along spin2 n = along spinHalf n ⊗ₖ along spinHalf n := by
    rw [(along_sites n).1, (along_sites n).2, ← Matrix.mul_kronecker_mul, one_mul, mul_one]
  obtain ⟨p, q, r, h, hpqr⟩ := spin_along_form n hn
  dsimp only
  rw [hK]
  refine ⟨?_, ?_, ?_, ?_⟩
  · ext ⟨i, j⟩ ⟨k, l⟩
    fin_cases i <;> fin_cases j <;> fin_cases k <;> fin_cases l <;>
      simp [exchange, Matrix.mul_apply, Fintype.sum_prod_type]
  · rw [h, ← hpqr]
    ext ⟨i, j⟩ ⟨k, l⟩
    fin_cases i <;> fin_cases j <;> fin_cases k <;> fin_cases l <;>
      simp [exchange, Matrix.mul_apply, Fintype.sum_prod_type] <;> ring
  · rw [h, ← hpqr]
    ext ⟨i, j⟩ ⟨k, l⟩
    fin_cases i <;> fin_cases j <;> fin_cases k <;> fin_cases l <;>
      simp [exchange, Matrix.mul_apply, Fintype.sum_prod_type] <;> ring
  · rw [← Matrix.mul_kronecker_mul, spin_along_sq n hn, Matrix.smul_kronecker,
      Matrix.kronecker_smul, Matrix.one_kronecker_one, smul_smul]
    norm_num
```

The formal proof reaches the mixed products by entries: it replaces 1/4 by p² + qr and checks each entry as a polynomial identity.

## Where the factor −3/2 comes from

Taking n along each coordinate axis in turn gives S_a² = 1/2 + 2 s1_a s2_a. Summed over the axes, this is

S·S = 3/2 + 2 s1·s2.

Subtracting a third of it from (S·n)² cancels the constants:

(S·n)² − S·S/3 = 2K − (2/3) s1·s2.

Multiplication by −3/2 gives s1·s2 − 3K, which is T.

```lean
/-- The dipolar operator of two spins one half is `-3/2` times the axial
zero-field splitting operator of the total spin. -/
theorem dipolar_eq_axial (n : Fin 3 → ℝ) (hn : ∑ a, n a ^ 2 = 1) :
    dipolar n = (-(3/2) : ℂ) • axial n := by
  -- the squared component formula, applied to each coordinate axis
  have axis (A : Fin 3 → TwoSpin) (a : Fin 3) : along A (Pi.single a 1) = A a := by
    unfold along
    rw [Finset.sum_eq_single a (fun b _ hb => by simp [hb]) (by simp)]
    simp
  have sq (a : Fin 3) : total a * total a = (1/2 : ℂ) • 1 + (2 : ℂ) • (spin1 a * spin2 a) := by
    have h := total_along_sq (Pi.single a 1) (by fin_cases a <;> simp [Fin.sum_univ_three])
    simpa only [axis] using h
  rw [axial, total_along_sq n hn]
  simp only [dipolar, dot, sq, Fin.sum_univ_three]
  module
```

For every unit vector n, the theorem is an equality of operators on all four states, singlet included. In the proof, `axis` picks out one coordinate component, `sq` is the formula for S_a², and `module` does the final subtraction. The argument depends on (s·n)² being a number, which it is not for a spin of 1 or more.

## The eigenvalues 0, 1 and −1/2

With T = X/2 − 1/4 − 3K and the product rules above,

T² = 1/8 + X/2 − 3K/2,

T² − T = (3/8)(1 + 4K).

The remaining factor is 2T + 1 = X + 1/2 − 6K, and

(1 + 4K)(X + 1/2 − 6K) = X + 1/2 − 4K + 4KX − 24K² = 0,

because 4KX = 4K + 1 − X and 24K² = 3/2. Hence

T(T − 1)(2T + 1) = 0.

```lean
/-- The dipolar operator satisfies `T (T - 1) (2T + 1) = 0`. -/
theorem dipolar_cubic (n : Fin 3 → ℝ) (hn : ∑ a, n a ^ 2 = 1) :
    dipolar n * (dipolar n - 1) * ((2 : ℂ) • dipolar n + 1) = 0 := by
  obtain ⟨hXX, hXK, hKX, hKK⟩ := exchange_algebra n hn
  rw [dipolar, dot_eq_exchange]
  generalize along spin1 n * along spin2 n = K at *
  simp only [mul_sub, sub_mul, mul_add, add_mul, smul_mul_assoc, mul_smul_comm, smul_sub,
    smul_add, mul_one, one_mul, hXX, hXK, hKX, hKK]
  module
```

Here too n is a unit vector, as the product rules require. Lean expands the whole product at once, replaces products of X and K by the same rules, and finds that all coefficients cancel.

If Tv = μv with v ≠ 0, applying the cubic to v gives μ(μ − 1)(2μ + 1) = 0, which leaves only the three values. To see that each occurs, use

T(X − 1) = 0,

T(X − 4K) = X − 4K,

T(1 + 4K) = −(1/2)(1 + 4K).

Every non-zero column of these matrices is an eigenvector. Since X has trace 2 and K has trace 0, the traces of X − 1, X − 4K and 1 + 4K are −2, 2 and 4. Each matrix therefore has a non-zero diagonal entry, and so a non-zero column.

```lean
/-- For every unit vector `n`, the eigenvalues of the dipolar operator are exactly
`0`, `1` and `-1/2`. -/
theorem dipolar_eigenvalue_iff (n : Fin 3 → ℝ) (hn : ∑ a, n a ^ 2 = 1) (μ : ℂ) :
    (∃ v : Fin 2 × Fin 2 → ℂ, v ≠ 0 ∧ dipolar n *ᵥ v = μ • v) ↔
      μ = 0 ∨ μ = 1 ∨ μ = -(1/2) := by
  constructor
  · rintro ⟨v, hv0, hv⟩
    have h : (μ * (μ - 1) * (2 * μ + 1)) • v = 0 := by
      have h0 := congrArg (fun M : TwoSpin => M *ᵥ v) (dipolar_cubic n hn)
      simp only [← Matrix.mulVec_mulVec, Matrix.add_mulVec, Matrix.sub_mulVec,
        Matrix.smul_mulVec, Matrix.one_mulVec, Matrix.mulVec_add, Matrix.mulVec_sub,
        Matrix.mulVec_smul, Matrix.zero_mulVec, hv] at h0
      rw [← h0]
      module
    have hμ := (smul_eq_zero.mp h).resolve_right hv0
    rcases mul_eq_zero.mp hμ with h1 | h1
    · rcases mul_eq_zero.mp h1 with h2 | h2
      · exact Or.inl h2
      · exact Or.inr (Or.inl (by linear_combination h2))
    · exact Or.inr (Or.inr (by linear_combination (1/2) * h1))
  · -- if T M = ν M and M has non-zero trace, some column of M is an eigenvector of T
    have key (M : TwoSpin) (ν : ℂ) (ht : M.trace ≠ 0) (hM : dipolar n * M = ν • M) :
        ∃ v : Fin 2 × Fin 2 → ℂ, v ≠ 0 ∧ dipolar n *ᵥ v = ν • v := by
      obtain ⟨j, _, hj⟩ := Finset.exists_ne_zero_of_sum_ne_zero ht
      exact ⟨fun i => M i j, fun h0 => hj (congrFun h0 j),
        funext fun i => congrFun (congrFun hM i) j⟩
    have hX : exchange.trace = 2 := by
      simp only [Matrix.trace, Matrix.diag_apply, exchange, Matrix.of_apply,
        Fintype.sum_prod_type, Fin.sum_univ_two]
      norm_num
    have hK : (along spin1 n * along spin2 n).trace = 0 := by
      obtain ⟨p, q, r, h, _⟩ := spin_along_form n hn
      rw [(along_sites n).1, (along_sites n).2, ← Matrix.mul_kronecker_mul, one_mul, mul_one,
        Matrix.trace_kronecker, h]
      simp [Matrix.trace_fin_two]
    obtain ⟨hXX, hXK, hKX, hKK⟩ := exchange_algebra n hn
    rw [dipolar, dot_eq_exchange] at *
    generalize along spin1 n * along spin2 n = K at *
    rintro (rfl | rfl | rfl)
    · refine key (exchange - 1) 0 (by rw [Matrix.trace_sub, hX, Matrix.trace_one]; norm_num) ?_
      simp only [mul_sub, sub_mul, smul_mul_assoc, mul_one, one_mul, hXX, hKX]
      module
    · refine key (exchange - (4 : ℂ) • K) 1
        (by rw [Matrix.trace_sub, Matrix.trace_smul, hX, hK]; norm_num) ?_
      simp only [mul_sub, sub_mul, smul_mul_assoc, mul_smul_comm, one_mul, hXX, hXK, hKX, hKK]
      module
    · refine key (1 + (4 : ℂ) • K) (-(1/2))
        (by rw [Matrix.trace_add, Matrix.trace_smul, hK, Matrix.trace_one]; norm_num) ?_
      simp only [mul_add, sub_mul, smul_mul_assoc, mul_smul_comm, mul_one, one_mul, hXK, hKK]
      module
```

The statement lets μ be any complex number and says that a non-zero eigenvector exists exactly when μ is 0, 1 or −1/2. Its first half is the argument from the cubic. In the second half, `key` turns a non-zero trace into an eigenvector, and the three `refine key` steps supply the three matrices. In the usual language of angular momentum, 0 belongs to the singlet, 1 to the triplet state with zero projection on n, and −1/2 to the other two triplet states; the theorem itself gives the values without this assignment or the multiplicities.

## Putting the distance back

Let the separation vector be Rn with R > 0. Its length is R, and each of the two contractions with it contributes one factor R, so

R³H = k s1·s2 − 3k(s1·n)(s2·n) = kT = −(3/2)k((S·n)² − S·S/3).

Dividing by R³ and comparing with D((S·n)² − S·S/3) gives D = −3k/(2R³).

```lean
/-- Two point dipoles at distance `R` along the unit vector `n` have the axial zero-field
splitting Hamiltonian with `D R³ = -(3/2) k`. -/
theorem pointDipole_zero_field_splitting (k R : ℝ) (hR : 0 < R) (n : Fin 3 → ℝ)
    (hn : ∑ a, n a ^ 2 = 1) :
    (R : ℂ) ^ 3 • pointDipole k (R • n) = (-(3/2) * (k : ℂ)) • axial n := by
  have hd : Real.sqrt (∑ a, (R • n) a ^ 2) = R := by
    simp only [Pi.smul_apply, smul_eq_mul, mul_pow, ← Finset.mul_sum, hn, mul_one]
    exact Real.sqrt_sq hR.le
  have hs (A : Fin 3 → TwoSpin) : along A (R • n) = (R : ℂ) • along A n := by
    simp only [along, Pi.smul_apply, smul_eq_mul, Complex.ofReal_mul, mul_smul, Finset.smul_sum]
  have hR0 : (R : ℂ) ≠ 0 := by exact_mod_cast hR.ne'
  have hA : (-(3/2) * (k : ℂ)) • axial n = (k : ℂ) • dipolar n := by
    rw [dipolar_eq_axial n hn, smul_smul, mul_comm]
  -- the distance factors cancel term by term
  have h1 : (R : ℂ) ^ 3 * ((k : ℂ) / (R : ℂ) ^ 3) = k := by field_simp
  have h2 : (R : ℂ) ^ 3 * (3 * (k : ℂ) / (R : ℂ) ^ 5) * ((R : ℂ) * R) = k * 3 := by
    field_simp
  rw [hA, pointDipole, hd, hs, hs, dipolar, smul_mul_smul_comm, smul_sub, smul_sub,
    smul_smul, smul_smul, smul_smul, smul_smul, h1, h2]

end

end DipolarZeroFieldSplitting
```

The theorem is stated before the division, for any real k and any R > 0. At R = 0 the factor R³ would make the left side vanish, while the right side would not vanish for k ≠ 0; the hypothesis `hR` excludes this case. In the proof, `hd` computes the length, `hs` extracts the factor R from a contraction, and `h1` and `h2` cancel the powers of R in the two terms. The identity `dipolar_eq_axial` supplies the factor −3/2.

```lean
#print axioms DipolarZeroFieldSplitting.dipolar_eigenvalue_iff
-- 'DipolarZeroFieldSplitting.dipolar_eigenvalue_iff' depends on axioms: [propext, Classical.choice, Quot.sound]
#print axioms DipolarZeroFieldSplitting.pointDipole_zero_field_splitting
-- 'DipolarZeroFieldSplitting.pointDipole_zero_field_splitting' depends on axioms: [propext, Classical.choice, Quot.sound]
```
